import Mathlib

/-!
# Algebraic steps toward the Pasternack–Sternheimer relation in hydrogen

Two nonrelativistic hydrogen states share the principal quantum number n and have orbital quantum numbers la and lb. With x = r/a₀, their radial functions multiplied by x, called u and v, obey u″ = Au and v″ = Bv, where A = la(la+1)/x² − 2/x + 1/n² and B is the same with lb. Write dl = lb − la and sg = la + lb + 1, and let J(s) be the integral of uv/xˢ over x from 0 to ∞. For lb > la, the Pasternack–Sternheimer relation says that J(s) = 0 for s = 2, …, dl + 1. Its derivation uses A − B, A + B and a recurrence linking J(s), J(s+1) and J(s+2), obtained by integrating by parts. The theorems are algebraic identities from this derivation, with all variables taken as positive real numbers.
-/

open Real

namespace AlgebraicStepsTowardThePasternackSternheimer

/-- The difference of the centrifugal coefficients, la(la+1) − lb(lb+1), which is the coefficient of 1/x² in A − B, equals −(lb − la)(la + lb + 1). -/
theorem centrifugal_coefficients_difference (la lb : ℝ) (hla : 0 < la) (hlb : 0 < lb) :
    la * (la + 1) - lb * (lb + 1) = (-(lb - la)) * (la + lb + 1) := by
  ring

/-- The sum of the centrifugal coefficients, la(la+1) + lb(lb+1), which is the coefficient of 1/x² in A + B, equals ((lb − la)² + (la + lb + 1)² − 1)/2. -/
theorem centrifugal_coefficients_sum (la lb : ℝ) (hla : 0 < la) (hlb : 0 < lb) :
    la * (la + 1) + lb * (lb + 1) = ((lb - la) ^ 2 + (la + lb + 1) ^ 2 - 1) / 2 := by
  ring

/-- The collected coefficient of J(s+2) in the recurrence, s²(s² − 1) − s²(dl² + sg² − 1) + dl²·sg², factors as (s² − dl²)(s² − sg²). -/
theorem recurrence_coefficient_factorization (s dl sg : ℝ) (hs : 0 < s) (hdl : 0 < dl) (hsg : 0 < sg) :
    s ^ 2 * (s ^ 2 - 1) - s ^ 2 * (dl ^ 2 + sg ^ 2 - 1) + dl ^ 2 * sg ^ 2 = (s ^ 2 - dl ^ 2) * (s ^ 2 - sg ^ 2) := by
  ring

end AlgebraicStepsTowardThePasternackSternheimer
